import Mathlib

/-!
# Burnout threshold of a SiC MOSFET: contact crossover and acceptor ionisation

After an ion strike, holes flowing through the p-body of a SiC MOSFET can turn on the parasitic npn transistor, taken as the burnout criterion. The body is modelled as an ohmic strip of length L and sheet resistance Rs, drained by a contact with resistance–width product Rc. The contact enters the threshold through the ratio r = Rc/(Rs·L).

Rs is inversely proportional to the ionised fraction fu of the acceptors, assumed uncompensated, with nondegenerate holes at equilibrium density. Mass action gives (1 − fu)/fu² = u, where u = (g·N/N_v)·exp(E_A/(k_B·T)). Here N, E_A and g are the acceptor density, depth and degeneracy, N_v is the valence-band effective density of states, k_B is Boltzmann's constant and T is the temperature. In the theorems, u is a positive real number and fu is given by 2/(1 + √(1 + 4u)).
-/

open Real

namespace BurnoutThresholdOfASicMosfet

/-- For positive Rs and Rc, the contact ratio r = Rc/(Rs·L) equals 1/2 at the body length L = 2·Rc/Rs. -/
theorem contact_ratio_eq_half_at_crossover_length (Rs Rc : ℝ) (hRs : 0 < Rs) (hRc : 0 < Rc) :
    Rc / (Rs * (2 * Rc / Rs)) = 1 / 2 := by
  field_simp

/-- For u > 0, the ionised fraction fu = 2/(1 + √(1 + 4u)) satisfies the mass-action relation (1 − fu)/fu² = u. -/
theorem ionised_fraction_satisfies_mass_action (u fu : ℝ) (hu : 0 < u) (efu : fu = 2 / (1 + √(1 + 4 * u))) :
    (1 - fu) / fu ^ 2 = u := by
  subst efu
  grind

/-- For u > 0 and fu ≠ 2, the ionised fraction fu = 2/(1 + √(1 + 4u)) has the logarithmic derivative (u/fu)·d(fu)/du = −(1 − fu)/(2 − fu). -/
theorem ionised_fraction_logarithmic_derivative (u fu : ℝ) (hu : 0 < u) (hne : 2 - fu ≠ 0) (efu : fu = 2 / (1 + √(1 + 4 * u))) :
    u * deriv (fun u ↦ 2 / (1 + √(1 + 4 * u))) u / fu = (-(1 - fu)) / (2 - fu) := by
  subst efu
  have hder : HasDerivAt (fun u ↦ 2 / (1 + √(1 + 4 * u))) _ u :=
    (hasDerivAt_const _ 2).fun_div (((((hasDerivAt_id' _).const_mul 4).const_add 1).sqrt (by positivity)).const_add 1) (by positivity)
  rw [hder.deriv]
  grind

end BurnoutThresholdOfASicMosfet
